import Mathlib

/-!
# Second moment for diffusion in a logarithmic potential: algebraic steps

A probability density W(p,t) on the real line starts at p = 0 and obeys, in dimensionless variables, ∂ₜW = D ∂ₚ²W + ∂ₚ[pW/(1+p²)]. This is diffusion in the potential ½ ln(1+p²). Here p is the coordinate, t the time, D the diffusion coefficient (0 < D < 1), and b = 1/2 + 1/(2D). The equilibrium density is (1+p²)^(−1/(2D))/Z, with normalisation constant Z.

Integration by parts gives d⟨p²⟩/dt as the average of 2D − 2p²/(1+p²). At long times the tails are cut off at |p| of order √t and lack the probability M = (4Dt)^(1−b)/[(b−1)ZΓ(b)]. Assuming that the long-time limit may be taken under the integral, ⟨p²⟩ grows as t^(2−b) for 1/3 < D < 1. Assuming that the probability M sits in the core with the equilibrium shape, d⟨p²⟩/dt ≃ 2(1−D)M.
-/

open Real

namespace SecondMomentForDiffusionInA

/-- For p > 0 and D > 0, the expression 2D − 2p²/(1+p²), whose average is the rate of change of ⟨p²⟩, equals 2D − 2 + 2/(1+p²). -/
theorem second_moment_rate_integrand_eq (p D : ℝ) (hp : 0 < p) (hD : 0 < D) :
    2 * D - 2 * p ^ 2 / (1 + p ^ 2) = 2 * D - 2 + 2 / (1 + p ^ 2) := by
  field_simp
  ring

/-- For D > 0 and b = 1/2 + 1/(2D), the time exponent 2 − b of the second moment equals 3/2 − 1/(2D). -/
theorem second_moment_exponent_in_terms_of_diffusion_coefficient (D b : ℝ) (hD : 0 < D) (eb : b = 1 / 2 + 1 / (2 * D)) :
    2 - b = 3 / 2 - 1 / (2 * D) := by
  subst eb
  ring

/-- For D > 0 and b = 1/2 + 1/(2D), the factor 2(1 − D), which multiplies the missing tail probability M in the long-time rate of change of ⟨p²⟩, equals 4D(b − 1). -/
theorem second_moment_rate_prefactor_eq (D b : ℝ) (hD : 0 < D) (eb : b = 1 / 2 + 1 / (2 * D)) :
    2 * (1 - D) = 4 * D * (b - 1) := by
  subst eb
  field_simp
  ring

end SecondMomentForDiffusionInA
